import Mathlib

/-!
# Field-induced dephasing in a narrow diffusive strip

A diffusive metallic strip of width w lies in a perpendicular magnetic field, with w far below the magnetic length. Conductance correlations between two fields B₁ and B₂ have a diffuson part, which feels the field b = B₁ − B₂, and a cooperon part, which feels b = B₁ + B₂. To lowest order in b, each decays at the field-induced rate D e² b² w² / (12 ħ²), where D is the diffusion constant. Rates are given below in units of D e² w² / ħ², so that this one reads b² / 12. The symbol b1 is the first field B₁, taken positive.

The coordinate y runs across the strip from its centre. The function g(y) = w² y / 8 − y³ / 6 is the odd solution of −g″ = y used in the second-order correction to the decay rate; its slope should vanish at the edges.
-/

open Real

namespace FieldInducedDephasingInANarrow

/-- For the opposite fields b1 and −b1, the diffuson rate (B₁ − B₂)² / 12 equals b1² / 3. This is also the cooperon rate when both fields are b1. -/
theorem diffuson_rate_at_opposite_fields (b1 : ℝ) (hb1 : 0 < b1) :
    (b1 - (-b1)) ^ 2 / 12 = b1 ^ 2 / 3 := by
  ring

/-- The derivative of g(y) = w² y / 8 − y³ / 6 with respect to y is zero at the edge y = w / 2 of the strip. -/
theorem transverse_correction_slope_zero_at_upper_edge (w : ℝ) (hw : 0 < w) :
    deriv (fun y ↦ w ^ 2 * y / 8 - y ^ 3 / 6) (w / 2) = 0 := by
  have hder : HasDerivAt (fun y ↦ w ^ 2 * y / 8 - y ^ 3 / 6) _ (w / 2) :=
    (((hasDerivAt_id' _).const_mul (w ^ 2)).div_const 8).fun_sub (((hasDerivAt_id' _).fun_pow 3).div_const 6)
  rw [hder.deriv]
  ring

end FieldInducedDephasingInANarrow
